import Mathlib

/-!
# Electron scattering in a liquid binary alloy with equal partial structure factors

Free conduction electrons of mass M in a liquid alloy are scattered weakly by static ions of two species. En is an electron's kinetic energy and hb the reduced Planck constant. The fraction of ions belonging to species 2 is c, that of species 1 is 1 − c. At a nonzero wavenumber q, v1 and v2 are the Fourier transforms of the spherical potentials of an ion of species 1 and 2, each multiplied by the total number of ions per volume. The three partial structure factors are assumed equal at q, and aq is their common value. The scattering function is the mean of |Σ v·exp(−i q·R)|² per ion, where the sum runs over all ions, R is an ion's position and v is v1 or v2 according to its species.
-/

open Real

namespace ElectronScatteringInALiquidBinary

/-- The derivative with respect to En of the number of free-electron states per spin and volume below En, (√(2·M·En))³/(6π²·hb³), is the density of states M·√(2·M·En)/(2π²·hb³). -/
theorem deriv_state_count_eq_density_of_states (En M hb : ℝ) (hEn : 0 < En) (hM : 0 < M) (hhb : 0 < hb) :
    deriv (fun En ↦ (√(2 * M * En)) ^ 3 / (6 * π ^ 2 * hb ^ 3)) En = M * √(2 * M * En) / (2 * π ^ 2 * hb ^ 3) := by
  have hder : HasDerivAt (fun En ↦ (√(2 * M * En)) ^ 3 / (6 * π ^ 2 * hb ^ 3)) _ En :=
    ((((hasDerivAt_id' _).const_mul (2 * M)).sqrt (by positivity)).fun_pow 3).div_const (6 * π ^ 2 * hb ^ 3)
  rw [hder.deriv]
  field_simp
  ring

/-- With all three partial structure factors equal to aq, the Faber–Ziman expression for the scattering function equals aq times the square of the mean potential (1 − c)·v1 + c·v2, plus the Nordheim term c·(1 − c)·(v1 − v2)². -/
theorem faber_ziman_with_equal_partials (v1 v2 aq c : ℝ) (hc : 0 < c) :
    (1 - c) * v1 ^ 2 * (c + (1 - c) * aq) + c * v2 ^ 2 * (1 - c + c * aq) + 2 * c * (1 - c) * v1 * v2 * (aq - 1) = aq * ((1 - c) * v1 + c * v2) ^ 2 + c * (1 - c) * (v1 - v2) ^ 2 := by
  ring

/-- The sum of the structural term and the Nordheim term equals the mean of aq·v1² and aq·v2² with weights 1 − c and c, plus c·(1 − c)·(1 − aq)·(v1 − v2)². -/
theorem scattering_function_eq_weighted_mean_add_excess (v1 v2 aq c : ℝ) (hc : 0 < c) :
    aq * ((1 - c) * v1 + c * v2) ^ 2 + c * (1 - c) * (v1 - v2) ^ 2 = (1 - c) * aq * v1 ^ 2 + c * aq * v2 ^ 2 + c * (1 - c) * (1 - aq) * (v1 - v2) ^ 2 := by
  ring

end ElectronScatteringInALiquidBinary
